import Mathlib

/-!
# Flux Relations for a Drifting Maxwellian at the Edge of a Knudsen Layer

Monatomic vapour leaves a flat aluminium melt through a thin, plane Knudsen layer. At the outer edge the gas is a Maxwellian with density n, temperature T and outward drift speed u. The symbol s is the speed ratio u/c, with c = √(2k_BT/m) and atomic mass m.

The integrals of v_x f, v_x² f and v_x v² f over velocity, in units of nc, nc² and nc³, stand for the fluxes of atoms, normal momentum and energy. For the full Maxwellian they are a₁ = s, a₂ = s² + 1/2 and a₃ = s³ + 5s/2. For its backward half (v_x < 0) they are (erfc(s)/2)·aₖ − (e^(−s²)/(2√π))·dₖ, with d₁ = 1, d₂ = s and d₃ = s² + 2.
-/

open Real

namespace FluxRelationsForADriftingMaxwellian

/-- For the full drifting Maxwellian with s > 0, the energy term a₃ minus s times the momentum term a₂ minus twice the atom-flux term a₁ is zero. -/
theorem full_maxwellian_flux_combination_eq_zero (s : ℝ) (hs : 0 < s) :
    s ^ 3 + 5 * s / 2 - s * (s ^ 2 + 1 / 2) - 2 * s = 0 := by
  ring

/-- For s > 0, the coefficients dₖ of the exponential part of the backward-half fluxes satisfy d₃ − s·d₂ − 2d₁ = 0. -/
theorem backward_half_exponential_coefficient_combination_eq_zero (s : ℝ) (hs : 0 < s) :
    s ^ 2 + 2 - s * s - 2 = 0 := by
  ring

end FluxRelationsForADriftingMaxwellian
